import Mathlib

/-!
# Attenuation of light in a reversibly bleaching film

A model film contains fixed photochromic units that absorb light in form A and are transparent in form B. Light converts A to B, and B returns thermally to A. The film is in its stationary state, and light crosses it without reflection or lateral spreading.

The symbol y is the local light intensity inside the film divided by the saturation intensity, at which half of the units are in form A. With the scaled depth ζ = σNz (σ the absorption cross-section of form A, N the total density of units, z the depth), the attenuation law is dy/dζ = −y/(1 + y). The attenuation rate is y/(1 + y). By the chain rule, the second derivative d²y/dζ² is the derivative of this rate with respect to y, times the rate itself.
-/

open Real

namespace AttenuationOfLightInAReversibly

/-- For positive scaled intensity y, the derivative of the attenuation rate y/(1 + y) with respect to y, multiplied by the rate itself, equals y/(1 + y)³. -/
theorem attenuation_rate_deriv_mul_rate (y : ℝ) (hy : 0 < y) :
    deriv (fun y ↦ y / (1 + y)) y * y / (1 + y) = y / (1 + y) ^ 3 := by
  have hder : HasDerivAt (fun y ↦ y / (1 + y)) _ y :=
    (hasDerivAt_id' _).fun_div ((hasDerivAt_id' _).const_add 1) (by positivity)
  rw [hder.deriv]
  field_simp
  ring

/-- For positive scaled intensity y, the derivative of the expression y/(1 + y)³ with respect to y is (1 − 2y)/(1 + y)⁴. -/
theorem deriv_intensity_curvature (y : ℝ) (hy : 0 < y) :
    deriv (fun y ↦ y / (1 + y) ^ 3) y = (1 - 2 * y) / (1 + y) ^ 4 := by
  have hder : HasDerivAt (fun y ↦ y / (1 + y) ^ 3) _ y :=
    (hasDerivAt_id' _).fun_div (((hasDerivAt_id' _).const_add 1).fun_pow 3) (by positivity)
  rw [hder.deriv]
  field_simp
  ring

end AttenuationOfLightInAReversibly
